import Mathlib

/-!
# Edge shear in a die attach: the continuous joint and two-site cells

A die and a substrate, flat, elastic and free-ended, are joined over length Ls by shear springs (stiffness κ per area) and change temperature uniformly. Through-thickness stress vanishes; forces are per width.

sx, sy are longitudinal and transverse stresses, ey transverse strain, Ys Young's modulus. nus, als are a layer's Poisson ratio and thermal strain αΔT (the die's, when nub, alb denote the substrate's). xs is position from the centre, sc slip (substrate minus die displacement), Nc die tension, es mismatch strain, Js the layers' summed axial compliances; qs² = κ·Js, ls = qs·Ls/2.

A cell comprises two springs, each representing attach length ws, linked by bars of effective length els. At its right (+) and left (−) ends, p = es − Js·tension equals (right slip − left slip)/els ± qs²·ws·(local slip). Two joined identical cells have left, junction and right slips sa, sm, sb; cs = 1 + qs²·ws·els.
-/

open Real

namespace EdgeShearInADieAttach

/-- The transverse stress sy = nus·sx + Ys·(ey − als) satisfies Hooke's law with thermal expansion for the transverse strain ey. This is stated for positive sx, ey and als. -/
theorem transverse_stress_satisfies_hooke_law (sx Ys als ey nus sy : ℝ) (hsx : 0 < sx) (hYs : 0 < Ys) (hals : 0 < als) (hey : 0 < ey)
    (hnus : 0 < nus) (esy : sy = nus * sx + Ys * (ey - als)) :
    (sy - nus * sx) / Ys + als = ey := by
  subst esy
  field_simp
  ring

/-- With sy = nus·sx + Ys·(ey − als), the longitudinal strain of Hooke's law equals (1 − nus²)·sx/Ys + (1 + nus)·als − nus·ey. This is stated for positive sx, ey and als. -/
theorem longitudinal_strain_with_transverse_stress_eliminated (sx Ys als ey nus sy : ℝ) (hsx : 0 < sx) (hYs : 0 < Ys) (hals : 0 < als) (hey : 0 < ey)
    (hnus : 0 < nus) (esy : sy = nus * sx + Ys * (ey - als)) :
    (sx - nus * sy) / Ys + als = (1 - nus ^ 2) * sx / Ys + (1 + nus) * als - nus * ey := by
  subst esy
  field_simp
  ring

/-- If both layers take the die's free thermal strain als as their transverse strain, the longitudinal mismatch strain, substrate minus die, is (1 + nub)·(alb − als). -/
theorem mismatch_when_both_layers_follow_die_transversely (als alb nus nub : ℝ) (hals : 0 < als) (halb : 0 < alb) (hnus : 0 < nus) (hnub : 0 < nub) :
    (1 + nub) * alb - nub * als - ((1 + nus) * als - nus * als) = (1 + nub) * (alb - als) := by
  ring

/-- For xs > 0, the slip profile es·sinh(qs·xs)/(qs·cosh(qs·Ls/2)) of the continuous joint has derivative es − Js·Nc with respect to xs, where the die tension is Nc = (es/Js)·(1 − cosh(qs·xs)/cosh(qs·Ls/2)). -/
theorem slip_gradient_eq_mismatch_minus_compliance_times_tension (xs qs Ls es Js Nc : ℝ) (hxs : 0 < xs) (hqs : 0 < qs) (hLs : 0 < Ls) (hes : 0 < es)
    (hJs : 0 < Js) (eNc : Nc = es / Js * (1 - cosh (qs * xs) / cosh (qs * Ls / 2))) :
    deriv (fun xs ↦ es * sinh (qs * xs) / (qs * cosh (qs * Ls / 2))) xs = es - Js * Nc := by
  subst eNc
  have hder : HasDerivAt (fun xs ↦ es * sinh (qs * xs) / (qs * cosh (qs * Ls / 2))) _ xs :=
    (((hasDerivAt_id' _).const_mul qs).sinh.const_mul es).div_const (qs * cosh (qs * Ls / 2))
  rw [hder.deriv]
  field_simp
  ring

/-- For xs > 0, the derivative of the die tension profile with respect to xs is −(qs²/Js)·sc, which is minus the shear stress κ·sc in the attach. -/
theorem die_tension_gradient_balances_shear (xs qs Ls es Js sc : ℝ) (hxs : 0 < xs) (hqs : 0 < qs) (hLs : 0 < Ls) (hes : 0 < es)
    (hJs : 0 < Js) (esc : sc = es * sinh (qs * xs) / (qs * cosh (qs * Ls / 2))) :
    deriv (fun xs ↦ es / Js * (1 - cosh (qs * xs) / cosh (qs * Ls / 2))) xs = (-qs ^ 2) / Js * sc := by
  subst esc
  have hder : HasDerivAt (fun xs ↦ es / Js * (1 - cosh (qs * xs) / cosh (qs * Ls / 2))) _ xs :=
    ((((hasDerivAt_id' _).const_mul qs).cosh.div_const (cosh (qs * Ls / 2))).const_sub 1).const_mul (es / Js)
  rw [hder.deriv]
  field_simp

/-- At the end xs = Ls/2, the derivative of the slip profile with respect to xs equals the mismatch strain es, which is the condition for a free end. -/
theorem slip_gradient_at_edge_eq_mismatch (qs Ls es : ℝ) (hqs : 0 < qs) (hLs : 0 < Ls) (hes : 0 < es) :
    deriv (fun xs ↦ es * sinh (qs * xs) / (qs * cosh (qs * Ls / 2))) (Ls / 2) = es := by
  have hder : HasDerivAt (fun xs ↦ es * sinh (qs * xs) / (qs * cosh (qs * Ls / 2))) _ (Ls / 2) :=
    (((hasDerivAt_id' _).const_mul qs).sinh.const_mul es).div_const (qs * cosh (qs * Ls / 2))
  rw [hder.deriv]
  field_simp

/-- At the end xs = Ls/2, the slip profile of the continuous joint takes the value es·tanh(qs·Ls/2)/qs. -/
theorem edge_slip_tanh_form (qs Ls es : ℝ) (hqs : 0 < qs) (hLs : 0 < Ls) (hes : 0 < es) :
    es * sinh (qs * (Ls / 2)) / (qs * cosh (qs * Ls / 2)) = es * tanh (qs * Ls / 2) / qs := by
  rw [Real.tanh_eq_sinh_div_cosh]
  field_simp

/-- For the geometric choice ws = ls/qs = Ls/2 and els = 2·ls/qs = Ls, the expression qs·els/(2 + qs²·ws·els), which is the edge shear of a free cell in units of κ·es/qs, equals ls/(1 + ls²). -/
theorem geometric_cell_edge_shear_factor (qs ls : ℝ) (hqs : 0 < qs) (hls : 0 < ls) :
    qs * (2 * ls / qs) / (2 + qs ^ 2 * (ls / qs) * (2 * ls / qs)) = ls / (1 + ls ^ 2) := by
  field_simp

/-- For the geometric choice ws = ls/qs and els = 2·ls/qs, the expression qs²·ws·els/(2 + qs²·ws·els), which is the tension in the die bar of a free cell in units of es/Js, equals ls²/(1 + ls²). -/
theorem geometric_cell_link_force_factor (qs ls : ℝ) (hqs : 0 < qs) (hls : 0 < ls) :
    qs ^ 2 * (ls / qs) * (2 * ls / qs) / (2 + qs ^ 2 * (ls / qs) * (2 * ls / qs)) = ls ^ 2 / (1 + ls ^ 2) := by
  field_simp

/-- For two joined identical cells with positive end slips, the junction slip sm = (sa + sb)/(2·cs) gives p the same value on both sides of the junction. -/
theorem junction_slip_makes_force_continuous (qs ws els sa sb cs sm : ℝ) (hqs : 0 < qs) (hws : 0 < ws) (hels : 0 < els) (hsa : 0 < sa)
    (hsb : 0 < sb) (ecs : cs = 1 + qs ^ 2 * ws * els) (esm : sm = (sa + sb) / (2 * cs)) :
    (sm - sa) / els + qs ^ 2 * ws * sm = (sb - sm) / els - qs ^ 2 * ws * sm := by
  subst esm ecs
  field_simp
  ring

/-- For positive end slips and junction slip sm = (sa + sb)/(2·cs), p at the right end of two joined identical cells equals that of a single cell with link length 2·cs·els and attach length ws·(1 + 1/cs) per spring. -/
theorem two_cells_act_as_one_at_right_end (qs ws els sa sb cs sm : ℝ) (hqs : 0 < qs) (hws : 0 < ws) (hels : 0 < els) (hsa : 0 < sa)
    (hsb : 0 < sb) (ecs : cs = 1 + qs ^ 2 * ws * els) (esm : sm = (sa + sb) / (2 * cs)) :
    (sb - sm) / els + qs ^ 2 * ws * sb = (sb - sa) / (2 * cs * els) + qs ^ 2 * ws * (1 + 1 / cs) * sb := by
  subst esm ecs
  field_simp
  ring

/-- For positive end slips and junction slip sm = (sa + sb)/(2·cs), p at the left end of two joined identical cells equals that of a single cell with link length 2·cs·els and attach length ws·(1 + 1/cs) per spring. -/
theorem two_cells_act_as_one_at_left_end (qs ws els sa sb cs sm : ℝ) (hqs : 0 < qs) (hws : 0 < ws) (hels : 0 < els) (hsa : 0 < sa)
    (hsb : 0 < sb) (ecs : cs = 1 + qs ^ 2 * ws * els) (esm : sm = (sa + sb) / (2 * cs)) :
    (sm - sa) / els - qs ^ 2 * ws * sa = (sb - sa) / (2 * cs * els) - qs ^ 2 * ws * (1 + 1 / cs) * sa := by
  subst esm ecs
  field_simp
  ring

end EdgeShearInADieAttach
